import Mathlib

/-!
# Electromigration drift of a finite aluminium strip

An electric current drives atoms along a confined aluminium strip from its cathode edge xL to its anode end xR. The position x runs along the electron flow. Ds is the atomic diffusivity, Fs the electron wind force on an atom, Os the atomic volume and kTs the Boltzmann constant times the temperature. The stress, positive in tension, is taken as quasi-steady and linear in x: zero at xL and −scs at xR, where scs is the compression at which atoms are extruded. The atomic flux follows from the wind force and the stress gradient by the Nernst–Einstein relation.

For a strip of initial length Lx whose cathode edge has moved by ds, z is a trial value of the critical length, at which the drift stops. The function ds + z·log((Lx − z)/(Lx − ds − z)) is the free drift velocity times the elapsed time if z is the true critical length.
-/

open Real

namespace ElectromigrationDriftOfAFiniteAluminium

/-- For the linear stress profile, the atomic volume times the atomic flux equals the free drift velocity Ds·Fs/kTs times one minus the ratio of the critical length Os·scs/Fs to the strip length xR − xL. -/
theorem volume_flux_for_linear_stress_profile (x xL xR Ds Fs Os kTs scs : ℝ) (hx : 0 < x) (hxL : 0 < xL) (hxR : 0 < xR) (hDs : 0 < Ds)
    (hFs : 0 < Fs) (hOs : 0 < Os) (hkTs : 0 < kTs) (hscs : 0 < scs) (hne : xR - xL ≠ 0) :
    Os * Ds / (Os * kTs) * (Fs + Os * deriv (fun x ↦ (-scs) * (x - xL) / (xR - xL)) x) = Ds * Fs / kTs * (1 - Os * scs / Fs / (xR - xL)) := by
  have hder : HasDerivAt (fun x ↦ (-scs) * (x - xL) / (xR - xL)) _ x :=
    (((hasDerivAt_id' _).sub_const xL).const_mul (-scs)).div_const (xR - xL)
  rw [hder.deriv]
  field_simp
  ring

/-- The derivative of ds + z·log((Lx − z)/(Lx − ds − z)) with respect to the trial critical length z, at fixed initial length and edge displacement, is log(1 + ds/(Lx − ds − z)) + z·ds/((Lx − z)·(Lx − ds − z)). -/
theorem deriv_free_drift_distance_wrt_critical_length (z Lx ds : ℝ) (hz : 0 < z) (hLx : 0 < Lx) (hds : 0 < ds) (hne : Lx - ds - z ≠ 0)
    (hne1 : Lx - z ≠ 0) :
    deriv (fun z ↦ ds + z * log ((Lx - z) / (Lx - ds - z))) z = log (1 + ds / (Lx - ds - z)) + z / (Lx - z) * ds / (Lx - ds - z) := by
  have hder : HasDerivAt (fun z ↦ ds + z * log ((Lx - z) / (Lx - ds - z))) _ z :=
    ((hasDerivAt_id' _).fun_mul ((((hasDerivAt_id' _).const_sub Lx).fun_div ((hasDerivAt_id' _).const_sub (Lx - ds)) hne).log (by positivity))).const_add ds
  rw [hder.deriv]
  field_simp
  ring

end ElectromigrationDriftOfAFiniteAluminium
